import Mathlib

/-!
# Focus and dose error from resist lines on two levels

Identical resist lines are exposed on two substrate levels. Heights are measured upward from the plane midway between them, and foc is the height of the focus setting; a line is in best focus when foc equals the height of its level. The relative dose error is dose, positive for overdose. In the model, a line's width is C + a·dose + b·(defocus)², where C is the width at best focus and zero dose error, a the change of width per unit of dose, and b the coefficient of the squared defocus.

W1 and W2 are the widths on the upper and lower level when these lie at +d and −d. V1 and V2 are the corresponding widths when the levels lie at +dt and −dt, while the dose is still calculated with the half-height d. The quantities C, a, b, d, dt, dose and foc are taken as positive.
-/

open Real

namespace FocusAndDoseErrorFromResist

/-- The lower line's width minus the upper line's width is 4·b·d·foc. The dose error does not appear in this difference. -/
theorem width_difference_eq_four_mul_b_d_focus (C a b d dose foc W1 W2 : ℝ) (hC : 0 < C) (ha : 0 < a) (hb : 0 < b) (hd : 0 < d)
    (hdose : 0 < dose) (hfoc : 0 < foc) (eW1 : W1 = C + a * dose + b * (foc - d) ^ 2)
    (eW2 : W2 = C + a * dose + b * (foc + d) ^ 2) :
    W2 - W1 = 4 * b * d * foc := by
  subst eW2 eW1
  ring

/-- The dose error is recovered from the mean of the two widths, with (W2 − W1)/(4·b·d) inserted as the focus height. -/
theorem dose_error_from_two_widths (C a b d dose foc W1 W2 : ℝ) (hC : 0 < C) (ha : 0 < a) (hb : 0 < b) (hd : 0 < d)
    (hdose : 0 < dose) (hfoc : 0 < foc) (eW1 : W1 = C + a * dose + b * (foc - d) ^ 2)
    (eW2 : W2 = C + a * dose + b * (foc + d) ^ 2) :
    ((W1 + W2) / 2 - C - b * (((W2 - W1) / (4 * b * d)) ^ 2 + d ^ 2)) / a = dose := by
  subst eW2 eW1
  field_simp
  ring

/-- If the levels lie at ±dt but the dose is calculated with the half-height d, the dose reading differs from the true dose error by (b/a)·(dt² − d²)·(1 − foc²/d²). -/
theorem dose_reading_error_of_wrong_step_height (C a b d dt dose foc V1 V2 : ℝ) (hC : 0 < C) (ha : 0 < a) (hb : 0 < b) (hd : 0 < d)
    (hdt : 0 < dt) (hdose : 0 < dose) (hfoc : 0 < foc)
    (eV1 : V1 = C + a * dose + b * (foc - dt) ^ 2)
    (eV2 : V2 = C + a * dose + b * (foc + dt) ^ 2) :
    ((V1 + V2) / 2 - C - b * (((V2 - V1) / (4 * b * d)) ^ 2 + d ^ 2)) / a - dose = b / a * (dt ^ 2 - d ^ 2) * (1 - foc ^ 2 / d ^ 2) := by
  subst eV2 eV1
  field_simp
  ring

end FocusAndDoseErrorFromResist
